import Mathlib

/-!
# Gibbs energy and enthalpy for a three-term heat capacity

A single phase of fixed composition is held at fixed pressure, and pressure–volume work is its only work. Its molar heat capacity is taken to be C_P = ca + cb·T + cc/T², with constant coefficients ca, cb and cc. T is the absolute temperature, and in log T, the natural logarithm, it stands for the number of kelvins. Hf is the molar enthalpy at T, and Gf is the molar Gibbs energy at T. A is the temperature-independent term of the enthalpy, which also appears in the Gibbs energy. B is the constant of integration of Gibbs energy over temperature, and so the coefficient of the term linear in T in the Gibbs energy. All derivatives are with respect to T at fixed pressure.
-/

open Real

namespace GibbsEnergyAndEnthalpyForA

/-- The temperature derivative of the enthalpy A + ca·T + cb·T²/2 − cc/T is the heat capacity ca + cb·T + cc/T². -/
theorem deriv_enthalpy_eq_heat_capacity (T A ca cb cc : ℝ) (hT : 0 < T) :
    deriv (fun T ↦ A + ca * T + cb * T ^ 2 / 2 - cc / T) T = ca + cb * T + cc / T ^ 2 := by
  have hder : HasDerivAt (fun T ↦ A + ca * T + cb * T ^ 2 / 2 - cc / T) _ T :=
    ((((hasDerivAt_id' _).const_mul ca).const_add A).fun_add ((((hasDerivAt_id' _).fun_pow 2).const_mul cb).div_const 2)).fun_sub ((hasDerivAt_const _ cc).fun_div (hasDerivAt_id' _) (by positivity))
  rw [hder.deriv]
  ring

/-- For the given Gibbs energy function, −T² times the temperature derivative of Gibbs energy over temperature equals the given enthalpy. -/
theorem enthalpy_from_deriv_gibbs_energy_div_temperature (T A B ca cb cc Hf : ℝ) (hT : 0 < T) (eHf : Hf = A + ca * T + cb * T ^ 2 / 2 - cc / T) :
    (-T ^ 2) * deriv (fun T ↦ (A + B * T - ca * T * log T - cb * T ^ 2 / 2 - cc / (2 * T)) / T) T = Hf := by
  subst eHf
  have hder : HasDerivAt (fun T ↦ (A + B * T - ca * T * log T - cb * T ^ 2 / 2 - cc / (2 * T)) / T) _ T :=
    ((((((hasDerivAt_id' _).const_mul B).const_add A).fun_sub (((hasDerivAt_id' _).const_mul ca).fun_mul ((hasDerivAt_id' _).log (by positivity)))).fun_sub ((((hasDerivAt_id' _).fun_pow 2).const_mul cb).div_const 2)).fun_sub ((hasDerivAt_const _ cc).fun_div ((hasDerivAt_id' _).const_mul 2) (by positivity))).fun_div (hasDerivAt_id' _) (by positivity)
  rw [hder.deriv]
  field_simp
  ring

/-- For the given Gibbs energy function, the Gibbs energy minus T times its temperature derivative equals the given enthalpy. -/
theorem gibbs_energy_sub_temperature_mul_deriv_eq_enthalpy (T A B ca cb cc Gf Hf : ℝ) (hT : 0 < T)
    (eGf : Gf = A + B * T - ca * T * log T - cb * T ^ 2 / 2 - cc / (2 * T))
    (eHf : Hf = A + ca * T + cb * T ^ 2 / 2 - cc / T) :
    Gf - T * deriv (fun T ↦ A + B * T - ca * T * log T - cb * T ^ 2 / 2 - cc / (2 * T)) T = Hf := by
  subst eHf eGf
  have hder : HasDerivAt (fun T ↦ A + B * T - ca * T * log T - cb * T ^ 2 / 2 - cc / (2 * T)) _ T :=
    (((((hasDerivAt_id' _).const_mul B).const_add A).fun_sub (((hasDerivAt_id' _).const_mul ca).fun_mul ((hasDerivAt_id' _).log (by positivity)))).fun_sub ((((hasDerivAt_id' _).fun_pow 2).const_mul cb).div_const 2)).fun_sub ((hasDerivAt_const _ cc).fun_div ((hasDerivAt_id' _).const_mul 2) (by positivity))
  rw [hder.deriv]
  field_simp
  ring

end GibbsEnergyAndEnthalpyForA
